import Mathlib

/-!
# Charge and length integrals of an undoped surrounding-gate p-channel MOSFET

A long, undoped cylindrical nanowire is surrounded by a charge-free dielectric and a gate. Holes obey Boltzmann statistics and have constant mobility; the channel is gradual and in steady state.

The normalized hole charge is u = Q/Q₀, where Q is the hole charge per unit area of wire surface and Q₀ = 4ε_s U_T/R (wire permittivity ε_s, thermal voltage U_T, wire radius R). The parameter is a = Q₀/(C_ox U_T), with C_ox the dielectric capacitance per unit area of wire surface.

Let V be the source potential minus the local hole quasi-Fermi potential; it runs from 0 at the source to the source-to-drain voltage at the drain. At fixed gate voltage, the normalized voltage a·u + ln u + ln(1 + u) equals a constant minus V/U_T. A channel element has length proportional to u dV and hole charge proportional to u² dV.
-/

open Real

namespace ChargeAndLengthIntegralsOfAn

/-- For positive u and a, the function a·u³/3 + u² − u + ln(1 + u) is an antiderivative in u of the charge integrand, which is u² times the u-derivative of the normalized voltage a·u + ln u + ln(1 + u). -/
theorem deriv_charge_integral_eq_sq_mul_deriv_voltage (u a : ℝ) (hu : 0 < u) (ha : 0 < a) :
    deriv (fun u ↦ a * u ^ 3 / 3 + u ^ 2 - u + log (1 + u)) u = u ^ 2 * deriv (fun u ↦ a * u + log u + log (1 + u)) u := by
  have hder1 : HasDerivAt (fun u ↦ a * u ^ 3 / 3 + u ^ 2 - u + log (1 + u)) _ u :=
    ((((((hasDerivAt_id' _).fun_pow 3).const_mul a).div_const 3).fun_add ((hasDerivAt_id' _).fun_pow 2)).fun_sub (hasDerivAt_id' _)).fun_add (((hasDerivAt_id' _).const_add 1).log (by positivity))
  have hder2 : HasDerivAt (fun u ↦ a * u + log u + log (1 + u)) _ u :=
    (((hasDerivAt_id' _).const_mul a).fun_add ((hasDerivAt_id' _).log (by positivity))).fun_add (((hasDerivAt_id' _).const_add 1).log (by positivity))
  rw [hder1.deriv, hder2.deriv]
  field_simp
  ring

/-- For positive u and a, the function a·u²/2 + 2u − ln(1 + u) is an antiderivative in u of the length integrand, which is u times the u-derivative of the normalized voltage a·u + ln u + ln(1 + u). -/
theorem deriv_length_integral_eq_mul_deriv_voltage (u a : ℝ) (hu : 0 < u) (ha : 0 < a) :
    deriv (fun u ↦ a * u ^ 2 / 2 + 2 * u - log (1 + u)) u = u * deriv (fun u ↦ a * u + log u + log (1 + u)) u := by
  have hder1 : HasDerivAt (fun u ↦ a * u ^ 2 / 2 + 2 * u - log (1 + u)) _ u :=
    (((((hasDerivAt_id' _).fun_pow 2).const_mul a).div_const 2).fun_add ((hasDerivAt_id' _).const_mul 2)).fun_sub (((hasDerivAt_id' _).const_add 1).log (by positivity))
  have hder2 : HasDerivAt (fun u ↦ a * u + log u + log (1 + u)) _ u :=
    (((hasDerivAt_id' _).const_mul a).fun_add ((hasDerivAt_id' _).log (by positivity))).fun_add (((hasDerivAt_id' _).const_add 1).log (by positivity))
  rw [hder1.deriv, hder2.deriv]
  field_simp
  ring

end ChargeAndLengthIntegralsOfAn
